import Mathlib

/-!
# Half-width of the blocking dip along an atomic string: vibration dependence and relativistic factor

A classical ion of kinetic energy E leaves an atomic string of spacing d in Lindhard's continuum potential U(r) = (K/d) ln(1 + C²a²/r²), with Coulomb coupling K, screening length a and C² = 3. For isotropic emission from a Gaussian distribution with transverse rms displacement u₂, the nonrelativistic blocking dip has half-width ψ½ = ψ₁√(½ ln(1 + C²a²/(u₂² ln 2))), where ψ₁ = √(2K/(Ed)).

In the theorems, w = u₂/u_ref for a fixed reference displacement u_ref, and x = C²a²/(u_ref² ln 2), so ln(1 + x/w²) = 2(ψ½/ψ₁)².

Relativistically, pv (momentum times speed) replaces 2E in the path equation, multiplying the squared width by 2E/(pv). For ion mass m, y = E/(mc²), so 1 + y is the Lorentz factor and pv/(mc²) = ((1 + y)² − 1)/(1 + y).
-/

open Real

namespace HalfWidthOfTheBlockingDip

/-- For positive x and w, minus the derivative of the logarithm ln(1 + x/w²) in the squared half-width, taken with respect to the scaled rms displacement w, equals 2x/(w(w² + x)). -/
theorem neg_deriv_width_logarithm_wrt_displacement (x w : ℝ) (hx : 0 < x) (hw : 0 < w) :
    -deriv (fun w ↦ log (1 + x / w ^ 2)) w = 2 * x / (w * (w ^ 2 + x)) := by
  have hder : HasDerivAt (fun w ↦ log (1 + x / w ^ 2)) _ w :=
    (((hasDerivAt_const _ x).fun_div ((hasDerivAt_id' _).fun_pow 2) (by positivity)).const_add 1).log (by positivity)
  rw [hder.deriv]
  field_simp
  ring

/-- For a positive ratio y of kinetic to rest energy, the expression ((1 + y)² − 1)/(1 + y) for pv/(mc²) equals y(2 + y)/(1 + y). -/
theorem momentum_times_speed_in_terms_of_kinetic_energy (y : ℝ) (hy : 0 < y) :
    ((1 + y) ^ 2 - 1) / (1 + y) = y * (2 + y) / (1 + y) := by
  ring

/-- For y > 0, the expression 2y(1 + y)/((1 + y)² − 1) for 2E/(pv), the relativistic factor on the squared half-width, equals (1 + y)/(1 + y/2). -/
theorem relativistic_squared_width_factor_simplifies (y : ℝ) (hy : 0 < y) (hne : (1 + y) ^ 2 - 1 ≠ 0) :
    2 * y * (1 + y) / ((1 + y) ^ 2 - 1) = (1 + y) / (1 + y / 2) := by
  field_simp
  ring

end HalfWidthOfTheBlockingDip
